import Mathlib

/-!
# Removal of a metal oxide by HCl in dry oxygen and in steam

HCl removes a solid oxide as chloride vapour, MO + 2HCl ⇌ MCl₂ + H₂O (equilibrium constant Km), while the Deacon reaction 2HCl + ½O₂ ⇌ Cl₂ + H₂O stays at equilibrium. The gas is ideal, at fixed temperature and total pressure Pt. Oxygen consumption is negligible, so D = p(Cl₂)·p(H₂O)/p(HCl)² is fixed. One mole of feed contains h moles of HCl and w of steam. The oxide is consumed below the threshold chloride pressure Km·p(HCl)²/p(H₂O).

In dry feed undisturbed by the oxide, a is the fraction of HCl converted to Cl₂ and aSym its equilibrium value; p(HCl) = (1−a)·h·Pt and p(Cl₂) = p(H₂O) = a·h·Pt/2.

In chloride-saturated gas, s, the moles of MCl₂ plus Cl₂ per mole of feed, obeys s(w+s) = L(h−2s)², with L = Km+D. Finally, r = √L, and sHalf is half the dry-feed value of s.
-/

open Real

namespace RemovalOfAMetalOxideBy

/-- In undisturbed dry feed, the conversion aSym = 2√D/(1 + 2√D) makes the quotient p(Cl₂)·p(H₂O)/p(HCl)² equal to D, for any positive HCl fraction h. -/
theorem dry_conversion_satisfies_deacon_equilibrium (h D aSym : ℝ) (hh : 0 < h) (hD : 0 < D) (hne : ((1 - aSym) * h) ^ 2 ≠ 0)
    (eaSym : aSym = 2 * √D / (1 + 2 * √D)) :
    (aSym * h / 2) ^ 2 / ((1 - aSym) * h) ^ 2 = D := by
  subst eaSym
  field_simp
  rw [Real.sq_sqrt (by positivity)]
  ring

/-- With the partial pressures of the dry feed inserted, the threshold Km·p(HCl)²/p(H₂O) equals 2·Km·(1 − a)²·h·Pt/a, which is linear in h at fixed conversion a. -/
theorem dry_threshold_linear_in_hcl_at_fixed_conversion (h Km Pt a : ℝ) (hh : 0 < h) (hKm : 0 < Km) (hPt : 0 < Pt) (ha : 0 < a) :
    Km * ((1 - a) * h * Pt) ^ 2 / (a * h * Pt / 2) = 2 * Km * (1 - a) ^ 2 * h * Pt / a := by
  field_simp

/-- At the equilibrium conversion, the factor 2(1 − aSym)²/aSym of the dry threshold equals 1/(√D + 2D). -/
theorem dry_threshold_factor_at_equilibrium_conversion (D aSym : ℝ) (hD : 0 < D) (eaSym : aSym = 2 * √D / (1 + 2 * √D)) :
    2 * (1 - aSym) ^ 2 / aSym = 1 / (√D + 2 * D) := by
  subst eaSym
  grind

/-- Km/D times the equilibrium chlorine pressure aSym·h·Pt/2 of the dry feed equals Km·h·Pt/(√D + 2D), the dry threshold pressure. -/
theorem dry_threshold_from_chlorine_pressure (h Km D Pt aSym : ℝ) (hh : 0 < h) (hKm : 0 < Km) (hD : 0 < D) (hPt : 0 < Pt)
    (eaSym : aSym = 2 * √D / (1 + 2 * √D)) :
    Km / D * aSym * h * Pt / 2 = Km * h * Pt / (√D + 2 * D) := by
  subst eaSym
  grind

/-- The difference L(h − 2s)² − s(w + s) between the two sides of the saturation condition expands to (4L − 1)s² − (w + 4Lh)s + Lh². -/
theorem saturation_condition_expanded_in_s (h w L s : ℝ) (hh : 0 < h) (hw : 0 < w) (hL : 0 < L) (hs : 0 < s) :
    L * (h - 2 * s) ^ 2 - s * (w + s) = (4 * L - 1) * s ^ 2 - (w + 4 * L * h) * s + L * h ^ 2 := by
  ring

/-- The discriminant of the saturation polynomial (4L − 1)s² − (w + 4Lh)s + Lh² equals w² + 8Lhw + 4Lh². -/
theorem discriminant_of_saturation_quadratic (h w L : ℝ) (hh : 0 < h) (hw : 0 < w) (hL : 0 < L) :
    (w + 4 * L * h) ^ 2 - 4 * (4 * L - 1) * L * h ^ 2 = w ^ 2 + 8 * L * h * w + 4 * L * h ^ 2 := by
  ring

/-- The saturation condition solved for the steam fraction gives the expression r²(h − 2s)²/s − s. At s = sHalf = hr/(2(1 + 2r)), this equals hr(4(1 + r)² − 1)/(2(1 + 2r)). -/
theorem steam_fraction_at_half_dry_saturation (h r sHalf : ℝ) (hh : 0 < h) (hr : 0 < r) (esHalf : sHalf = h * r / (2 * (1 + 2 * r))) :
    r ^ 2 * (h - 2 * sHalf) ^ 2 / sHalf - sHalf = h * r * (4 * (1 + r) ^ 2 - 1) / (2 * (1 + 2 * r)) := by
  subst esHalf
  field_simp
  ring

/-- The expression hr(4(1 + r)² − 1)/(2(1 + 2r)) for the steam fraction that halves s from its dry value at fixed D simplifies to h(r² + 3r/2), proportional to the HCl fraction. -/
theorem halving_steam_fraction_simplified (h r : ℝ) (hh : 0 < h) (hr : 0 < r) :
    h * r * (4 * (1 + r) ^ 2 - 1) / (2 * (1 + 2 * r)) = h * (r ^ 2 + 3 * r / 2) := by
  field_simp
  ring

end RemovalOfAMetalOxideBy
